import Mathlib

/-!
# Copper's weight in the thermal expansion of a copper–dielectric composite

A dielectric with copper inclusions is heated uniformly. Both phases are isotropic and linear elastic, they are perfectly bonded, strains are small, and the composite is macroscopically isotropic. K1, K2 and Ks are the bulk moduli of the dielectric, the copper and the composite, and f is the copper volume fraction. The linear expansion coefficient of the composite is (1 − s)α₁ + sα₂, with α₁ for the dielectric and α₂ for copper. The copper weight s follows from the Levin relation, s = (1/Ks − 1/K1)/(1/K2 − 1/K1). The constraint stiffness Y is defined by 1/(Ks + Y) = (1 − f)/(K1 + Y) + f/(K2 + Y). In terms of Y, s = Af/(1 + (A − 1)f) with A = (1 + Y/K1)/(1 + Y/K2).
-/

open Real

namespace CopperSWeightInTheThermal

/-- With f, K1 and Y held fixed, the derivative of the copper weight s with respect to the copper bulk modulus K2, taken at K2 = K1, is f(1 − f)Y/(K1(K1 + Y)). -/
theorem deriv_copper_weight_at_equal_bulk_moduli (f K1 Y : ℝ) (hf : 0 < f) (hK1 : 0 < K1) (hY : 0 < Y)
    (hne : 1 + ((1 + Y / K1) / (1 + Y / K1) - 1) * f ≠ 0) :
    deriv (fun K2 ↦ (1 + Y / K1) / (1 + Y / K2) * f / (1 + ((1 + Y / K1) / (1 + Y / K2) - 1) * f)) K1 = f * (1 - f) * Y / (K1 * (K1 + Y)) := by
  have hder : HasDerivAt (fun K2 ↦ (1 + Y / K1) / (1 + Y / K2) * f / (1 + ((1 + Y / K1) / (1 + Y / K2) - 1) * f)) _ K1 :=
    (((hasDerivAt_const _ (1 + Y / K1)).fun_div (((hasDerivAt_const _ Y).fun_div (hasDerivAt_id' _) (by positivity)).const_add 1) (by positivity)).mul_const f).fun_div (((((hasDerivAt_const _ (1 + Y / K1)).fun_div (((hasDerivAt_const _ Y).fun_div (hasDerivAt_id' _) (by positivity)).const_add 1) (by positivity)).sub_const 1).mul_const f).const_add 1) (by positivity)
  rw [hder.deriv]
  field_simp
  ring

/-- For unequal K1 and K2, both held fixed, the derivative of the Levin weight s with respect to ln Ks, written as Ks · ds/dKs, is K1·K2/(Ks(K2 − K1)). -/
theorem log_sensitivity_of_levin_weight_to_composite_bulk_modulus (K1 K2 Ks : ℝ) (hK1 : 0 < K1) (hK2 : 0 < K2) (hKs : 0 < Ks) (hne : 1 / K2 - 1 / K1 ≠ 0)
    (hne1 : Ks * (K2 - K1) ≠ 0) :
    Ks * deriv (fun Ks ↦ (1 / Ks - 1 / K1) / (1 / K2 - 1 / K1)) Ks = K1 * K2 / (Ks * (K2 - K1)) := by
  have hder : HasDerivAt (fun Ks ↦ (1 / Ks - 1 / K1) / (1 / K2 - 1 / K1)) _ Ks :=
    (((hasDerivAt_const _ 1).fun_div (hasDerivAt_id' _) (by positivity)).sub_const (1 / K1)).div_const (1 / K2 - 1 / K1)
  rw [hder.deriv]
  grind

end CopperSWeightInTheThermal
